import Mathlib

/-!
# Magnetoresistance and spin-channel ratio of a spin valve

Current flows perpendicularly through two identical magnetic layers separated by a spacer. Transport is ohmic and uniform, without spin flips, so two spin channels conduct in parallel. Leads are excluded. p and q are one magnet's resistance–area products for majority and minority spin, and aa = q/p is the channel ratio. k is the resistance–area product the spacer adds to each channel (zero where absent). With parallel magnetizations (P) the channels have 2p + k and 2q + k; with antiparallel magnetizations (AP) both have p + q + k. The magnetoresistance is G = R_AP/R_P − 1, where R_P and R_AP are the valve's resistances in these states. In the derivative theorem, p and q instead denote the values inferred by assuming a resistance-free spacer, so the magnet's own values are p − k/2 and q − k/2.
-/

open Real

namespace MagnetoresistanceAndSpinChannelRatioOf

/-- With a resistance-free spacer and channel ratio aa, the magnetoresistance R_AP/R_P − 1 equals (1 − aa)²/(4·aa), independent of p. -/
theorem magnetoresistance_from_channel_ratio (p aa : ℝ) (hp : 0 < p) (haa : 0 < aa) :
    1 / (1 / (p + aa * p) + 1 / (aa * p + p)) / (1 / (1 / (2 * p) + 1 / (2 * aa * p))) - 1 = (1 - aa) ^ 2 / (4 * aa) := by
  field_simp
  ring

/-- When the spacer adds k to each channel, the magnetoresistance equals (1 − a′)²/(4a′), with the effective channel ratio a′ = (q + k/2)/(p + k/2). -/
theorem magnetoresistance_with_spacer_from_effective_ratio (p q k : ℝ) (hp : 0 < p) (hq : 0 < q) (hk : 0 < k) :
    (p + q + k) / 2 * (1 / (2 * p + k) + 1 / (2 * q + k)) - 1 = (1 - (q + k / 2) / (p + k / 2)) ^ 2 / (4 * (q + k / 2) / (p + k / 2)) := by
  field_simp
  ring

/-- At fixed inferred values p and q, and for p ≠ k/2, the derivative of the magnet's own channel ratio (q − k/2)/(p − k/2) with respect to the spacer's resistance–area product k is (q − p)/(2(p − k/2)²). -/
theorem derivative_of_magnet_ratio_wrt_spacer_resistance (p q k : ℝ) (hp : 0 < p) (hq : 0 < q) (hk : 0 < k) (hne : p - k / 2 ≠ 0)
    (hne1 : 2 * (p - k / 2) ^ 2 ≠ 0) :
    deriv (fun k ↦ (q - k / 2) / (p - k / 2)) k = (q - p) / (2 * (p - k / 2) ^ 2) := by
  have hder : HasDerivAt (fun k ↦ (q - k / 2) / (p - k / 2)) _ k :=
    (((hasDerivAt_id' _).div_const 2).const_sub q).fun_div (((hasDerivAt_id' _).div_const 2).const_sub p) hne
  rw [hder.deriv]
  field_simp
  ring

end MagnetoresistanceAndSpinChannelRatioOf
